import Mathlib

/-!
# Amplification factor of decoupled Poisson–continuity time stepping

Electrons (charge −q, mobility μ, diffusion coefficient D) drift and diffuse in a one-dimensional layer of permittivity ε and uniform donor density N, between ohmic contacts at equal potential. Each time step Δt solves Poisson's equation, then the backward Euler continuity equation in that fixed potential. Linearised about equilibrium, a step multiplies a sine mode by G = (1 − r)/(1 + rs); solving both equations together gives 1/(1 + r + rs). Here r = Δt/τ, with dielectric relaxation time τ = ε/(qμN), and s = K²Dτ, with K = (2/h)sin(kh/2) for wavenumber k and cell width h.

If the two solves are repeated within one step, y is the mode's latest amplitude divided by its amplitude at the start of the step; the next pass gives (1 − ry)/(1 + rs). The theorems take these expressions as given.
-/

open Real

namespace AmplificationFactorOfDecoupledPoissonContinuity

/-- For s > 0, the derivative of the decoupled amplification factor G with respect to the dimensionless step r is −(1 + s) at r = 0. -/
theorem amplification_factor_slope_at_zero_step (s : ℝ) (hs : 0 < s) (hne : 1 + 0 * s ≠ 0) :
    deriv (fun r ↦ (1 - r) / (1 + r * s)) 0 = -(1 + s) := by
  have hder : HasDerivAt (fun r ↦ (1 - r) / (1 + r * s)) _ 0 :=
    ((hasDerivAt_id' _).const_sub 1).fun_div (((hasDerivAt_id' _).mul_const s).const_add 1) (by positivity)
  rw [hder.deriv]
  ring

/-- For positive r and s, the margin G + 1 of the decoupled amplification factor over −1, multiplied by the denominator 1 + rs, equals 2 − r(1 − s). -/
theorem amplification_factor_margin_above_minus_one (r s : ℝ) (hr : 0 < r) (hs : 0 < s) :
    ((1 - r) / (1 + r * s) + 1) * (1 + r * s) = 2 - r * (1 - s) := by
  field_simp
  ring

/-- For positive r, s and relative amplitude y, one more pass of the two solves multiplies the difference between y and the coupled result 1/(1 + r + rs) by −r/(1 + rs). -/
theorem repeated_pass_scales_error_from_coupled_solution (y r s : ℝ) (hy : 0 < y) (hr : 0 < r) (hs : 0 < s) :
    (1 - r * y) / (1 + r * s) - 1 / (1 + r + r * s) = (-r) / (1 + r * s) * (y - 1 / (1 + r + r * s)) := by
  field_simp
  ring

end AmplificationFactorOfDecoupledPoissonContinuity
